import Mathlib

/-!
# Polarity of a two-orbital bond: two algebraic identities

An electron occupies the lower orbital c_A φ_A + c_B φ_B formed from real, normalised orbitals on nuclei A and B, with overlap 0 ≤ S < 1. With H the Hamiltonian matrix, δ = (H_AA − H_BB)/2 is half the level difference, β = H_AB − S(H_AA + H_BB)/2 < 0 is the coupling, and W = √(β² + (1 − S²)δ²). The coefficients have the same sign exactly when β² > S²W². The polarity is p = c_B² − c_A². For S = 0, c_A² = (1 − p)/2 and c_B² = (1 + p)/2, and two independent electrons in this orbital give the ionic structures A⁻B⁺ and A⁺B⁻ the weights c_A⁴ and c_B⁴.

In the first theorem, d is δ, b is |β| and s is the overlap S. In the second, s is the polarity p.
-/

open Real

namespace PolarityOfATwoOrbitalBond

/-- For positive overlap S and nonzero coupling β, the difference β² − S²W² equals (1 − S²)(β² − S²δ²). -/
theorem same_sign_criterion_factorises (d b s : ℝ) (hb : 0 < b) (hs : 0 < s) :
    b ^ 2 - s ^ 2 * (b ^ 2 + (1 - s ^ 2) * d ^ 2) = (1 - s ^ 2) * (b ^ 2 - s ^ 2 * d ^ 2) := by
  ring

/-- For positive polarity p, the zero-overlap weight ((1 + p)/2)² of A⁺B⁻ minus the weight ((1 − p)/2)² of A⁻B⁺ equals p. -/
theorem ionic_weight_difference_eq_polarity (s : ℝ) (hs : 0 < s) :
    ((1 + s) / 2) ^ 2 - ((1 - s) / 2) ^ 2 = s := by
  ring

end PolarityOfATwoOrbitalBond
